import Mathlib

/-!
# Thermal detector: energy fluctuations and heat balance

A thermal detector exchanges energy with its surroundings and warms when it absorbs a signal. Three parts of its description are treated here.

In energy_variance_of_three_level_system, a system with three states of energies 0, e1 and e2 follows the canonical distribution. Em is its mean energy, and t = kT is the temperature times the Boltzmann constant.

In temperature_oscillation_satisfies_heat_balance, t is time. The detector has the constant heat capacity Cs and the constant thermal conductance Gs to its surroundings. It absorbs the power Ps·cos(w·t) with amplitude Ps and angular frequency w, without random power. ths is the deviation of its temperature from the steady value.

In energy_variance_of_wave_packet, a packet of thermal radiation or lattice waves holds quanta of energy e1 = hν, with Bose statistics. ns is their mean number, and t = kT again, for the source.
-/

open Real

namespace ThermalDetectorEnergyFluctuationsAndHeat

/-- The variance of the energy of the three-level system equals t² times the derivative of its mean energy with respect to t = kT, at fixed level energies. -/
theorem energy_variance_of_three_level_system (t e1 e2 Em : ℝ) (ht : 0 < t) (he1 : 0 < e1) (he2 : 0 < e2)
    (eEm : Em = (e1 * exp ((-e1) / t) + e2 * exp ((-e2) / t)) / (1 + exp ((-e1) / t) + exp ((-e2) / t))) :
    (e1 ^ 2 * exp ((-e1) / t) + e2 ^ 2 * exp ((-e2) / t)) / (1 + exp ((-e1) / t) + exp ((-e2) / t)) - Em ^ 2 = t ^ 2 * deriv (fun t ↦ (e1 * exp ((-e1) / t) + e2 * exp ((-e2) / t)) / (1 + exp ((-e1) / t) + exp ((-e2) / t))) t := by
  subst eEm
  have hder : HasDerivAt (fun t ↦ (e1 * exp ((-e1) / t) + e2 * exp ((-e2) / t)) / (1 + exp ((-e1) / t) + exp ((-e2) / t))) _ t :=
    ((((hasDerivAt_const _ (-e1)).fun_div (hasDerivAt_id' _) (by positivity)).exp.const_mul e1).fun_add (((hasDerivAt_const _ (-e2)).fun_div (hasDerivAt_id' _) (by positivity)).exp.const_mul e2)).fun_div ((((hasDerivAt_const _ (-e1)).fun_div (hasDerivAt_id' _) (by positivity)).exp.const_add 1).fun_add ((hasDerivAt_const _ (-e2)).fun_div (hasDerivAt_id' _) (by positivity)).exp) (by positivity)
  rw [hder.deriv]
  field_simp
  ring

/-- The given temperature oscillation satisfies the linear heat balance: the heat capacity times the rate of temperature change, plus the conductance times the temperature deviation, equals the absorbed signal power. -/
theorem temperature_oscillation_satisfies_heat_balance (t w Cs Gs Ps ths : ℝ) (ht : 0 < t) (hw : 0 < w) (hCs : 0 < Cs) (hGs : 0 < Gs)
    (hPs : 0 < Ps)
    (eths : ths = Ps * (cos (w * t) + w * Cs / Gs * sin (w * t)) / (Gs * (1 + (w * Cs / Gs) ^ 2))) :
    Cs * deriv (fun t ↦ Ps * (cos (w * t) + w * Cs / Gs * sin (w * t)) / (Gs * (1 + (w * Cs / Gs) ^ 2))) t + Gs * ths = Ps * cos (w * t) := by
  subst eths
  have hder : HasDerivAt (fun t ↦ Ps * (cos (w * t) + w * Cs / Gs * sin (w * t)) / (Gs * (1 + (w * Cs / Gs) ^ 2))) _ t :=
    ((((hasDerivAt_id' _).const_mul w).cos.fun_add (((hasDerivAt_id' _).const_mul w).sin.const_mul (w * Cs / Gs))).const_mul Ps).div_const (Gs * (1 + (w * Cs / Gs) ^ 2))
  rw [hder.deriv]
  field_simp
  ring

/-- The energy variance of a wave packet, written as e1²·ns·(ns + 1), equals t² times the derivative of its mean energy e1·ns with respect to t = kT, at fixed quantum energy. -/
theorem energy_variance_of_wave_packet (t e1 ns : ℝ) (ht : 0 < t) (he1 : 0 < e1) (hne : exp (e1 / t) - 1 ≠ 0)
    (ens : ns = 1 / (exp (e1 / t) - 1)) :
    e1 ^ 2 * ns * (ns + 1) = t ^ 2 * deriv (fun t ↦ e1 * (1 / (exp (e1 / t) - 1))) t := by
  subst ens
  have hder : HasDerivAt (fun t ↦ e1 * (1 / (exp (e1 / t) - 1))) _ t :=
    ((hasDerivAt_const _ 1).fun_div (((hasDerivAt_const _ e1).fun_div (hasDerivAt_id' _) (by positivity)).exp.sub_const 1) hne).const_mul e1
  rw [hder.deriv]
  field_simp
  ring

end ThermalDetectorEnergyFluctuationsAndHeat
